import Mathlib

/-!
# Algebra and calculus steps for three-electron Gaussian integrals

Three electrons carry s-type Gaussian densities with positive exponents p, q, s, in atomic units. The theorems are steps towards Coulomb integrals over these densities.

In the first theorem, a and b are the exponents of two Gaussians, xa and xb their centres' coordinates along one axis, and x the electron's coordinate. The integration variable t comes from 1/r = (2/√π) ∫₀^∞ exp(−t²r²) dt.

For concentric densities, the integral with the factor 1/(r₁₂r₁₃), where rᵢⱼ are electron separations, is proportional to arctan(zf); there a = √q and b = √s.

Multiplying the densities by Gaussian geminals exp(−γᵢⱼrᵢⱼ²), with γᵢⱼ ≥ 0, gives an exponential whose argument has the quadratic part −Σᵢⱼ Aᵢⱼ xᵢ·xⱼ in the electron positions xᵢ. With M = A⁻¹, the positive number w is M₁₁ − 2M₁₂ + M₂₂.
-/

open Real

namespace AlgebraAndCalculusStepsForThree

/-- For two Gaussians with positive exponents a and b, the sum a(x − xa)² + b(x − xb)² along one axis equals the constant ab(xa − xb)²/(a + b) plus (a + b) times the squared distance of x from the weighted centre (a·xa + b·xb)/(a + b). -/
theorem gaussian_product_complete_square (a b x xa xb : ℝ) (ha : 0 < a) (hb : 0 < b) :
    a * (x - xa) ^ 2 + b * (x - xb) ^ 2 = a * b * (xa - xb) ^ 2 / (a + b) + (a + b) * (x - (a * xa + b * xb) / (a + b)) ^ 2 := by
  field_simp
  ring

/-- For positive q and t, the substitution y = t/√(q + t²), used for the potential of a Gaussian density of exponent q, has the derivative dy/dt = q(q + t²)^(−3/2). -/
theorem gaussian_potential_substitution_deriv (q t : ℝ) (hq : 0 < q) (ht : 0 < t) :
    deriv (fun t ↦ t / √(q + t ^ 2)) t = q * (1 / (√(q + t ^ 2)) ^ 3) := by
  have hder : HasDerivAt (fun t ↦ t / √(q + t ^ 2)) _ t :=
    (hasDerivAt_id' _).fun_div ((((hasDerivAt_id' _).fun_pow 2).const_add q).sqrt (by positivity)) (by positivity)
  rw [hder.deriv]
  field_simp
  rw [Real.sq_sqrt (by positivity)]
  ring

/-- For positive p, a and b, the arctangent argument zf = ab/√(p(p + a² + b²)) of the concentric integral satisfies 1 + zf² = (p + a²)(p + b²)/(p(p + a² + b²)). -/
theorem one_add_sq_arctan_argument (p a b zf : ℝ) (hp : 0 < p) (ha : 0 < a) (hb : 0 < b)
    (ezf : zf = a * b / √(p * (p + a ^ 2 + b ^ 2))) :
    1 + zf ^ 2 = (p + a ^ 2) * (p + b ^ 2) / (p * (p + a ^ 2 + b ^ 2)) := by
  subst ezf
  field_simp
  rw [Real.sq_sqrt (by positivity)]
  ring

/-- For positive t and w, the substitution y = t√w/√(1 + t²w), used for the integral with geminals and the Coulomb factor 1/r₁₂, has the derivative dy/dt = √w (1 + t²w)^(−3/2). -/
theorem geminal_coulomb_substitution_deriv (t w : ℝ) (ht : 0 < t) (hw : 0 < w) :
    deriv (fun t ↦ t * √w / √(1 + t ^ 2 * w)) t = √w * (1 / (√(1 + t ^ 2 * w)) ^ 3) := by
  have hder : HasDerivAt (fun t ↦ t * √w / √(1 + t ^ 2 * w)) _ t :=
    ((hasDerivAt_id' _).mul_const (√w)).fun_div (((((hasDerivAt_id' _).fun_pow 2).mul_const w).const_add 1).sqrt (by positivity)) (by positivity)
  rw [hder.deriv]
  field_simp
  rw [Real.sq_sqrt (by positivity)]
  ring

end AlgebraAndCalculusStepsForThree
